import Mathlib

/-!
# Relaxation of germanium and graded SiGe layers on silicon

A Ge or SiGe layer lies on flat, unstrained (001) silicon. Its relaxation is R = (a∥−a_Si)/(a_L−a_Si), with a∥ its in-plane and a_L its stress-free lattice parameter. Premises: Ge is stress-free at a lock-in temperature, after which a∥/a_Si stays fixed; the expansion coefficients α are constant; Vegard's law holds.

Symbols, all taken positive: aS is the silicon lattice parameter a_Si, and k its value at lock-in; es is the tensile strain (a∥−a_L)/a_L; fs is the misfit (a_L−a_Si)/a_Si, in the thermal and grading theorems that of pure Ge at the observation temperature T₀; b is α_Ge−α_Si; t is the temperature difference T−T₀; ms is the Ge misfit at lock-in, so Ge has relaxation R₀ = ms/fs at T₀; xs is the alloy's Ge fraction; rs is the fraction the alloy relieves, before lock-in, of its mismatch to a Ge buffer (reverse grading) or to silicon (forward grading).
-/

open Real

namespace RelaxationOfGermaniumAndGradedSige

/-- A layer with misfit fs and tensile strain es, whose in-plane lattice parameter is aS(1 + fs)(1 + es), has relaxation R = 1 + es(1 + fs)/fs. -/
theorem relaxation_from_strain_and_misfit (aS es fs : ℝ) (haS : 0 < aS) (hes : 0 < es) (hfs : 0 < fs)
    (hne : aS * (1 + fs) - aS ≠ 0) :
    (aS * (1 + fs) * (1 + es) - aS) / (aS * (1 + fs) - aS) = 1 + es * (1 + fs) / fs := by
  grind

/-- At fixed misfit, the derivative of the relaxation with respect to the strain is (1 + fs)/fs. -/
theorem deriv_relaxation_wrt_strain (es fs : ℝ) (hes : 0 < es) (hfs : 0 < fs) :
    deriv (fun es ↦ ((1 + fs) * (1 + es) - 1) / fs) es = (1 + fs) / fs := by
  have hder : HasDerivAt (fun es ↦ ((1 + fs) * (1 + es) - 1) / fs) _ es :=
    ((((hasDerivAt_id' _).const_add 1).const_mul (1 + fs)).sub_const 1).div_const fs
  rw [hder.deriv]
  ring

/-- At fixed strain, the derivative of the relaxation with respect to the misfit is −es/fs². -/
theorem deriv_relaxation_wrt_misfit (es fs : ℝ) (hes : 0 < es) (hfs : 0 < fs) :
    deriv (fun fs ↦ ((1 + fs) * (1 + es) - 1) / fs) fs = (-es) / fs ^ 2 := by
  have hder : HasDerivAt (fun fs ↦ ((1 + fs) * (1 + es) - 1) / fs) _ fs :=
    ((((hasDerivAt_id' _).const_add 1).mul_const (1 + es)).sub_const 1).fun_div (hasDerivAt_id' _) (by positivity)
  rw [hder.deriv]
  ring

/-- The relaxation ((1 + fs)(1 + es) − 1)/fs equals 1 + es/fs + es. -/
theorem relaxation_eq_one_add_strain_over_misfit_add_strain (es fs : ℝ) (hes : 0 < es) (hfs : 0 < fs) :
    ((1 + fs) * (1 + es) - 1) / fs = 1 + es / fs + es := by
  field_simp
  ring

/-- The logarithm of the stress-free lattice ratio a_Ge/a_Si = (1 + fs)·exp(b·t) has derivative b, the difference of the expansion coefficients, with respect to temperature. -/
theorem deriv_log_lattice_ratio_wrt_temperature (fs b t : ℝ) (hfs : 0 < fs) (hb : 0 < b) (ht : 0 < t) :
    deriv (fun t ↦ log ((1 + fs) * exp (b * t))) t = b := by
  have hder : HasDerivAt (fun t ↦ log ((1 + fs) * exp (b * t))) _ t :=
    (((hasDerivAt_id' _).const_mul b).exp.const_mul (1 + fs)).log (by positivity)
  rw [hder.deriv]
  field_simp

/-- An alloy obeying Vegard's law that has relieved the fraction rs of its mismatch to the Ge buffer at lock-in, and keeps a∥/a_Si afterwards, has relaxation R₀[1 + (1 − rs)(1 − xs)/xs] at T₀. -/
theorem reverse_graded_relaxation (fs ms k xs rs : ℝ) (hfs : 0 < fs) (hms : 0 < ms) (hk : 0 < k) (hxs : 0 < xs)
    (hrs : 0 < rs) (hne : 1 - xs + xs * (1 + fs) - 1 ≠ 0) :
    ((k * (1 + ms) - rs * (k * (1 + ms) - ((1 - xs) * k + xs * k * (1 + ms)))) / k - 1) / (1 - xs + xs * (1 + fs) - 1) = ms / fs * (1 + (1 - rs) * (1 - xs) / xs) := by
  field_simp
  ring

/-- The relaxation R₀[1 − rs(1 − xs)]/xs of the reverse-graded alloy has derivative −R₀(1 − xs)/xs with respect to the relief fraction rs. -/
theorem deriv_reverse_graded_relaxation_wrt_relief (fs ms xs rs : ℝ) (hfs : 0 < fs) (hms : 0 < ms) (hxs : 0 < xs) (hrs : 0 < rs) :
    deriv (fun rs ↦ ms / fs * (1 - rs * (1 - xs)) / xs) rs = (-(ms / fs)) * (1 - xs) / xs := by
  have hder : HasDerivAt (fun rs ↦ ms / fs * (1 - rs * (1 - xs)) / xs) _ rs :=
    ((((hasDerivAt_id' _).mul_const (1 - xs)).const_sub 1).const_mul (ms / fs)).div_const xs
  rw [hder.deriv]
  ring

/-- At the same Ge fraction and relief fraction, the forward-graded relaxation rs·R₀ minus the reverse-graded relaxation equals −R₀(1 − rs)/xs. -/
theorem forward_minus_reverse_graded_relaxation (fs ms xs rs : ℝ) (hfs : 0 < fs) (hms : 0 < ms) (hxs : 0 < xs) (hrs : 0 < rs) :
    rs * (ms / fs) - ms / fs * (1 - rs * (1 - xs)) / xs = (-(ms / fs)) * (1 - rs) / xs := by
  field_simp
  ring

end RelaxationOfGermaniumAndGradedSige
